import Mathlib

/-!
# Mean etch rate through an alternating oxide–nitride stack

A vertical feature is etched through a stack of alternating silicon oxide and silicon nitride layers. The bottom of the feature is flat and parallel to the layers, the interfaces are sharp, and the local etch rate is a constant set only by the material at the bottom. An oxide layer of thickness d1 and a nitride layer of thickness d2 form a pair; r1 and r2 are the etch rates in oxide and nitride. Tsym = d1/r1 + d2/r2 is the time needed to etch through one pair, and the mean rate is the pair thickness d1 + d2 divided by this time. The oxide makes up the fraction f of the pair thickness and the nitride the fraction 1 − f, so that the mean rate is also 1/(f/r1 + (1 − f)/r2).
-/

open Real

namespace MeanEtchRateThroughAnAlternating

/-- The logarithmic derivative of the mean etch rate with respect to the oxide rate, ∂ ln(mean rate)/∂ ln r1 at fixed thicknesses and nitride rate, equals the fraction of the etch time spent in oxide. -/
theorem log_sensitivity_to_oxide_rate_eq_oxide_time_fraction (d1 d2 r1 r2 Tsym : ℝ) (hd1 : 0 < d1) (hd2 : 0 < d2) (hr1 : 0 < r1) (hr2 : 0 < r2)
    (eTsym : Tsym = d1 / r1 + d2 / r2) :
    r1 * deriv (fun r1 ↦ log ((d1 + d2) / (d1 / r1 + d2 / r2))) r1 = d1 / (r1 * Tsym) := by
  subst eTsym
  have hder : HasDerivAt (fun r1 ↦ log ((d1 + d2) / (d1 / r1 + d2 / r2))) _ r1 :=
    ((hasDerivAt_const _ (d1 + d2)).fun_div (((hasDerivAt_const _ d1).fun_div (hasDerivAt_id' _) (by positivity)).add_const (d2 / r2)) (by positivity)).log (by positivity)
  rw [hder.deriv]
  field_simp
  ring

/-- The logarithmic derivative of the mean etch rate with respect to the nitride rate, ∂ ln(mean rate)/∂ ln r2 at fixed thicknesses and oxide rate, equals the fraction of the etch time spent in nitride. -/
theorem log_sensitivity_to_nitride_rate_eq_nitride_time_fraction (d1 d2 r1 r2 Tsym : ℝ) (hd1 : 0 < d1) (hd2 : 0 < d2) (hr1 : 0 < r1) (hr2 : 0 < r2)
    (eTsym : Tsym = d1 / r1 + d2 / r2) :
    r2 * deriv (fun r2 ↦ log ((d1 + d2) / (d1 / r1 + d2 / r2))) r2 = d2 / (r2 * Tsym) := by
  subst eTsym
  have hder : HasDerivAt (fun r2 ↦ log ((d1 + d2) / (d1 / r1 + d2 / r2))) _ r2 :=
    ((hasDerivAt_const _ (d1 + d2)).fun_div (((hasDerivAt_const _ d2).fun_div (hasDerivAt_id' _) (by positivity)).const_add (d1 / r1)) (by positivity)).log (by positivity)
  rw [hder.deriv]
  field_simp
  ring

/-- The thickness-weighted arithmetic mean of the two local rates minus the mean etch rate equals f(1 − f)(r1 − r2)² / (f r2 + (1 − f) r1). -/
theorem arithmetic_mean_sub_mean_etch_rate (r1 r2 f : ℝ) (hr1 : 0 < r1) (hr2 : 0 < r2) (hf : 0 < f)
    (hne : f / r1 + (1 - f) / r2 ≠ 0) (hne1 : f * r2 + (1 - f) * r1 ≠ 0) :
    f * r1 + (1 - f) * r2 - 1 / (f / r1 + (1 - f) / r2) = f * (1 - f) * (r1 - r2) ^ 2 / (f * r2 + (1 - f) * r1) := by
  grind

/-- The denominator f r2 + (1 − f) r1 of the difference between the arithmetic mean and the mean etch rate, minus f(1 − f)(√r1 + √r2)², equals the square of f√r2 − (1 − f)√r1. -/
theorem rate_gap_denominator_sub_eq_square (r1 r2 f : ℝ) (hr1 : 0 < r1) (hr2 : 0 < r2) (hf : 0 < f) :
    f * r2 + (1 - f) * r1 - f * (1 - f) * (√r1 + √r2) ^ 2 = (f * √r2 - (1 - f) * √r1) ^ 2 := by
  grind

end MeanEtchRateThroughAnAlternating
